import Mathlib

/-!
# Covalent–ionic curve crossing: slope of the detuning and the gap near the crossing

In a molecule such as LiF, a covalent structure of constant energy mixes with an ionic structure treated as two point charges. At internuclear distance r, the detuning (ionic minus covalent energy) is Dp − kp/r, where kp = e²/(4πε₀) and Dp > 0 is the donor's ionisation energy minus the acceptor's electron affinity. It vanishes at Rc = kp/Dp.

For the symmetrically orthogonalised structures, with energy difference D and coupling V, the adiabatic gap is G = √(D²+4V²). At Rc, let Gc be the gap, Vc≠0 the coupling, Sc the original structures' overlap and f the detuning's slope. The crossing width is ℓ = Gc·√(1−Sc²)/f. Define y = (r−Rc)/ℓ, and et = −(ℓ/Vc)·dV/dr evaluated at Rc. A local linear model takes D = Gc·y and V = Vc·(1−et·y), so (G/Gc)² = y²+(1−et·y)².
-/

open Real

namespace CovalentIonicCurveCrossingSlopeOf

/-- For positive kp and Dp, the derivative of the detuning Dp − kp/r with respect to the distance r, at the crossing distance kp/Dp, equals Dp²/kp. -/
theorem detuning_slope_at_crossing (kp Dp : ℝ) (hkp : 0 < kp) (hDp : 0 < Dp) :
    deriv (fun r ↦ Dp - kp / r) (kp / Dp) = Dp ^ 2 / kp := by
  have hder : HasDerivAt (fun r ↦ Dp - kp / r) _ (kp / Dp) :=
    ((hasDerivAt_const _ kp).fun_div (hasDerivAt_id' _) (by positivity)).const_sub Dp
  rw [hder.deriv]
  field_simp
  ring

/-- The expression y² + (1 − et·y)², the squared gap of the local model in units of Gc², equals (1 + et²)·(y − et/(1 + et²))² plus the y-independent term 1/(1 + et²). -/
theorem local_model_squared_gap_completed_square (y et : ℝ) (hne : 1 + et ^ 2 ≠ 0) :
    y ^ 2 + (1 - et * y) ^ 2 = (1 + et ^ 2) * (y - et / (1 + et ^ 2)) ^ 2 + 1 / (1 + et ^ 2) := by
  field_simp
  ring

end CovalentIonicCurveCrossingSlopeOf
